import Mathlib

/-!
# Squeezing spectrum and escape limit of a microresonator

Two undepleted classical pumps create photon pairs in one resonant ring mode, with vacuum at the bus and loss inputs. Here x is the parametric gain relative to threshold (0 < x < 1 below threshold), esc is the fraction of the total energy decay rate κ that goes into the bus waveguide, and w = 2Ω/κ, with Ω the angular sideband frequency.

In shot-noise units, the squeezed output spectrum is taken as S₋ = 1 − 4·esc·x/((1 + x)² + w²); the antisqueezed spectrum S₊ follows by x → −x. The value 1 − esc is the escape limit. The quadratures X = a + a† and P = −i(a − a†) of the ring mode a have steady-state variances ⟨X²⟩ = 1/(1 − x) and ⟨P²⟩ = 1/(1 + x). A deliberately wrong version of S₋ has Ω/κ = w/2 in place of w.
-/

open Real

namespace SqueezingSpectrumAndEscapeLimitOf

/-- For esc = 1, the product of the squeezed spectrum S₋ and the antisqueezed spectrum S₊ equals 1 at every positive sideband frequency. -/
theorem squeezed_times_antisqueezed_eq_one_at_unit_escape (x w : ℝ) (hx : 0 < x) (hw : 0 < w) (hne : (1 - x) ^ 2 + w ^ 2 ≠ 0) :
    (1 - 4 * x / ((1 + x) ^ 2 + w ^ 2)) * (1 + 4 * x / ((1 - x) ^ 2 + w ^ 2)) = 1 := by
  field_simp
  ring

/-- With ⟨P²⟩ = 1/(1 + x) and ⟨X²⟩ = 1/(1 − x), the mean photon number in the ring, (⟨P²⟩ + ⟨X²⟩ − 2)/4, equals x²/(2(1 − x²)). -/
theorem mean_photon_number_from_quadrature_variances (x : ℝ) (hx : 0 < x) (hne : 1 - x ≠ 0) (hne1 : 2 * (1 - x ^ 2) ≠ 0) :
    (1 / (1 + x) + 1 / (1 - x) - 2) / 4 = x ^ 2 / (2 * (1 - x ^ 2)) := by
  grind

/-- At positive sideband frequency, the squeezed spectrum S₋ minus the escape limit 1 − esc equals esc·((1 − x)² + w²)/((1 + x)² + w²). -/
theorem squeezed_spectrum_minus_escape_limit (x esc w : ℝ) (hx : 0 < x) (hesc : 0 < esc) (hw : 0 < w) :
    1 - 4 * esc * x / ((1 + x) ^ 2 + w ^ 2) - (1 - esc) = esc * ((1 - x) ^ 2 + w ^ 2) / ((1 + x) ^ 2 + w ^ 2) := by
  field_simp
  ring

/-- At positive sideband frequency, the wrong spectrum, with w/2 in place of w, minus the correct spectrum S₋ equals −3·esc·x·w²/[((1 + x)² + w²)((1 + x)² + w²/4)]. -/
theorem wrong_minus_correct_squeezed_spectrum (x esc w : ℝ) (hx : 0 < x) (hesc : 0 < esc) (hw : 0 < w) :
    4 * esc * x / ((1 + x) ^ 2 + w ^ 2) - 4 * esc * x / ((1 + x) ^ 2 + w ^ 2 / 4) = (-3) * esc * x * w ^ 2 / (((1 + x) ^ 2 + w ^ 2) * ((1 + x) ^ 2 + w ^ 2 / 4)) := by
  field_simp
  ring

end SqueezingSpectrumAndEscapeLimitOf
